import Mathlib

/-!
# Etch-rate ceiling from product evaporation and pumping

A hafnium-containing film is etched in a chlorine plasma and leaves as HfCl₄, which evaporates thermally from a condensate covering the whole etched surface. The product vapour is an ideal gas, well mixed and at the same temperature as the condensate and the chamber. It either returns to the surface or is pumped away.

The volume of gas from which the surface recaptures product per unit time is a = cAv/4, with evaporation coefficient c, surface area A and mean molecular speed v. The pump removes the volume sp per unit time. The condensate has vapour pressure pq, and the chamber has volume vol. The largest steady etch rate is expressed by rs, the volume of vapour at pressure pq that holds the product removed per unit time. In a chamber free of product at time zero, the product pressure at time tt is pt.
-/

open Real

namespace EtchRateCeilingFromProductEvaporation

/-- The logarithmic derivative of the steady etch-rate ceiling with respect to the pumping speed, ∂ln rs/∂ln sp at fixed a, is x/(1 + x) with x = a/sp. -/
theorem etch_ceiling_sensitivity_to_pumping_speed (a sp rs : ℝ) (ha : 0 < a) (hsp : 0 < sp) (ers : rs = a / (1 + a / sp)) :
    sp * deriv (fun sp ↦ a / (1 + a / sp)) sp / rs = a / sp / (1 + a / sp) := by
  subst ers
  have hder : HasDerivAt (fun sp ↦ a / (1 + a / sp)) _ sp :=
    (hasDerivAt_const _ a).fun_div (((hasDerivAt_const _ a).fun_div (hasDerivAt_id' _) (by positivity)).const_add 1) (by positivity)
  rw [hder.deriv]
  field_simp
  ring

/-- The logarithmic derivative of the steady etch-rate ceiling with respect to the recapture volume rate, ∂ln rs/∂ln a at fixed sp, is 1/(1 + x) with x = a/sp. -/
theorem etch_ceiling_sensitivity_to_recapture (a sp rs : ℝ) (ha : 0 < a) (hsp : 0 < sp) (ers : rs = a / (1 + a / sp)) :
    a * deriv (fun a ↦ a / (1 + a / sp)) a / rs = 1 / (1 + a / sp) := by
  subst ers
  have hder : HasDerivAt (fun a ↦ a / (1 + a / sp)) _ a :=
    (hasDerivAt_id' _).fun_div (((hasDerivAt_id' _).div_const sp).const_add 1) (by positivity)
  rw [hder.deriv]
  field_simp
  ring

/-- A product pressure that approaches pq·a/(a + sp) exponentially with the time constant vol/(a + sp) satisfies the balance of net evaporation and pumping. Its time derivative multiplied by vol equals a·(pq − pt) − sp·pt. -/
theorem product_pressure_satisfies_balance_equation (a sp pq vol tt pt : ℝ) (ha : 0 < a) (hsp : 0 < sp) (hpq : 0 < pq) (hvol : 0 < vol)
    (htt : 0 < tt) (ept : pt = pq * a / (a + sp) * (1 - exp ((-(a + sp)) * tt / vol))) :
    vol * deriv (fun tt ↦ pq * a / (a + sp) * (1 - exp ((-(a + sp)) * tt / vol))) tt = a * (pq - pt) - sp * pt := by
  subst ept
  have hder : HasDerivAt (fun tt ↦ pq * a / (a + sp) * (1 - exp ((-(a + sp)) * tt / vol))) _ tt :=
    ((((hasDerivAt_id' _).const_mul (-(a + sp))).div_const vol).exp.const_sub 1).const_mul (pq * a / (a + sp))
  rw [hder.deriv]
  field_simp
  ring

end EtchRateCeilingFromProductEvaporation
